import Mathlib

/-!
# Phonon emission and drift in a two-dimensional Dirac metal

Electrons in a two-dimensional Dirac metal have energy ħv_F·k at wave number k and emit or absorb acoustic phonons of energy ħω = ħv_s·q at wave number q. The ratio of sound speed to electron speed is x = v_s/v_F.

The phonons are in equilibrium at temperature T, and the electrons follow a Fermi distribution drifting with velocity u. Emission takes an electron from wave vector 𝐤 to 𝐤 − 𝐪; absorption is the reverse. Here w = ħω/(k_B·T), s = ħ𝐪·u/(k_B·T), and Nw is the Bose occupation of the phonon mode. The occupations of the electron states 𝐤 and 𝐤 − 𝐪 are fa and fb. The number b is the energy of the state 𝐤 − 𝐪, less ħ(𝐤 − 𝐪)·u and the chemical potential, divided by k_B·T.
-/

open Real

namespace PhononEmissionAndDriftInA

/-- A phonon of wave number q = 2k/(1 + x), emitted along the electron's direction of motion, satisfies the squared energy balance (k − q)² = (k − xq)². -/
theorem forward_emission_satisfies_squared_energy_conservation (x k : ℝ) (hx : 0 < x) (hk : 0 < k) :
    (k - 2 * k / (1 + x)) ^ 2 = (k - x * 2 * k / (1 + x)) ^ 2 := by
  field_simp
  ring

/-- The occupation factor for phonon emission minus that for absorption equals the emission factor times 1 − exp(−s). -/
theorem net_emission_factor_of_drifting_electrons (w s b Nw fa fb : ℝ) (hw : 0 < w) (hs : 0 < s) (hb : 0 < b) (hne : exp w - 1 ≠ 0)
    (eNw : Nw = 1 / (exp w - 1)) (efa : fa = 1 / (exp (b + w - s) + 1))
    (efb : fb = 1 / (exp b + 1)) :
    fa * (1 - fb) * (Nw + 1) - fb * (1 - fa) * Nw = fa * (1 - fb) * (Nw + 1) * (1 - exp (-s)) := by
  subst efb efa eNw
  simp only [Real.exp_add, Real.exp_sub, Real.exp_neg]
  field_simp
  ring

end PhononEmissionAndDriftInA
